import Mathlib

/-!
# Potential of a grounded strip and a mask wall collecting plasma current

A strip of length Ls, width Ws and constant sheet resistance Rs collects a uniform net current density Js from a plasma. The coordinate x runs from the grounded foot (x = 0) to the insulated tip (x = Ls). Conduction is one-dimensional, ohmic and steady, so dK/dx = Js and K = −(dV/dx)/Rs. Ks is the sheet current K at x (current per width, positive toward the tip), Vs the potential V at x, and VLs the tip potential. In one variant, a current Kt per width enters at the tip.

An etch-mask wall of height Ls, half-thickness ts and resistivity rhos, grounded below and insulated on top, receives Js on each side face; y is the distance from its mid-plane. Its thickness-averaged potential is that of a strip with Rs = rhos/ts. The theorems assume Js and the other parameters positive.
-/

open Real

namespace PotentialOfAGroundedStripAnd

/-- The sheet current K(x) = −Js·(Ls − x) satisfies the steady charge balance dK/dx = Js. -/
theorem sheet_current_satisfies_charge_balance (x Ls Js : ℝ) (hx : 0 < x) (hLs : 0 < Ls) (hJs : 0 < Js) :
    deriv (fun x ↦ (-Js) * (Ls - x)) x = Js := by
  have hder : HasDerivAt (fun x ↦ (-Js) * (Ls - x)) _ x :=
    ((hasDerivAt_id' _).const_sub Ls).const_mul (-Js)
  rw [hder.deriv]
  ring

/-- For the potential V(x) = Js·Rs·(Ls·x − x²/2), the ohmic current −(dV/dx)/Rs equals the sheet current Ks = −Js·(Ls − x). -/
theorem parabolic_potential_satisfies_ohms_law (x Ls Rs Js Ks : ℝ) (hx : 0 < x) (hLs : 0 < Ls) (hRs : 0 < Rs) (hJs : 0 < Js)
    (eKs : Ks = (-Js) * (Ls - x)) :
    (-deriv (fun x ↦ Js * Rs * (Ls * x - x ^ 2 / 2)) x) / Rs = Ks := by
  subst eKs
  have hder : HasDerivAt (fun x ↦ Js * Rs * (Ls * x - x ^ 2 / 2)) _ x :=
    (((hasDerivAt_id' _).const_mul Ls).fun_sub (((hasDerivAt_id' _).fun_pow 2).div_const 2)).const_mul (Js * Rs)
  rw [hder.deriv]
  field_simp
  ring

/-- The parabolic potential meets the grounding condition V(0) = 0. -/
theorem potential_vanishes_at_foot (Ls Rs Js : ℝ) (hLs : 0 < Ls) (hRs : 0 < Rs) (hJs : 0 < Js) :
    Js * Rs * (Ls * 0 - 0 ^ 2 / 2) = 0 := by
  ring

/-- The parabolic potential has zero slope at the insulated tip x = Ls. -/
theorem potential_slope_vanishes_at_tip (Ls Rs Js : ℝ) (hLs : 0 < Ls) (hRs : 0 < Rs) (hJs : 0 < Js) :
    deriv (fun x ↦ Js * Rs * (Ls * x - x ^ 2 / 2)) Ls = 0 := by
  have hder : HasDerivAt (fun x ↦ Js * Rs * (Ls * x - x ^ 2 / 2)) _ Ls :=
    (((hasDerivAt_id' _).const_mul Ls).fun_sub (((hasDerivAt_id' _).fun_pow 2).div_const 2)).const_mul (Js * Rs)
  rw [hder.deriv]
  ring

/-- With the tip potential VLs = Js·Rs·Ls²/2, the parabolic potential can be written as Vs = VLs·[1 − (1 − x/Ls)²]. -/
theorem potential_in_terms_of_tip_potential (x Ls Rs Js VLs Vs : ℝ) (hx : 0 < x) (hLs : 0 < Ls) (hRs : 0 < Rs) (hJs : 0 < Js)
    (eVLs : VLs = Js * Rs * Ls ^ 2 / 2) (eVs : Vs = Js * Rs * (Ls * x - x ^ 2 / 2)) :
    Vs = VLs * (1 - (1 - x / Ls) ^ 2) := by
  subst eVs eVLs
  field_simp
  ring

/-- At half the length of the strip, the potential is three quarters of the tip potential. -/
theorem midpoint_potential_is_three_quarters_of_tip_potential (Ls Rs Js VLs : ℝ) (hLs : 0 < Ls) (hRs : 0 < Rs) (hJs : 0 < Js)
    (eVLs : VLs = Js * Rs * Ls ^ 2 / 2) :
    Js * Rs * (Ls * (Ls / 2) - (Ls / 2) ^ 2 / 2) = 3 * VLs / 4 := by
  subst eVLs
  ring

/-- The potential gradient at the foot is 2·VLs/Ls, twice the mean gradient along the strip. -/
theorem potential_slope_at_foot_is_twice_mean_slope (Ls Rs Js VLs : ℝ) (hLs : 0 < Ls) (hRs : 0 < Rs) (hJs : 0 < Js)
    (eVLs : VLs = Js * Rs * Ls ^ 2 / 2) :
    deriv (fun x ↦ Js * Rs * (Ls * x - x ^ 2 / 2)) 0 = 2 * VLs / Ls := by
  subst eVLs
  have hder : HasDerivAt (fun x ↦ Js * Rs * (Ls * x - x ^ 2 / 2)) _ 0 :=
    (((hasDerivAt_id' _).const_mul Ls).fun_sub (((hasDerivAt_id' _).fun_pow 2).div_const 2)).const_mul (Js * Rs)
  rw [hder.deriv]
  field_simp
  ring

/-- The potential at the tip is half the product of the total collected current Js·Ws·Ls and the end-to-end resistance Rs·Ls/Ws. -/
theorem tip_potential_is_half_current_times_resistance (Ls Rs Js Ws : ℝ) (hLs : 0 < Ls) (hRs : 0 < Rs) (hJs : 0 < Js) (hWs : 0 < Ws) :
    Js * Rs * (Ls * Ls - Ls ^ 2 / 2) = Js * Ws * Ls * (Rs * Ls / Ws) / 2 := by
  field_simp
  ring

/-- With a current Kt per width entering at the tip, the sheet current K(x) = −Kt − Js·(Ls − x) also satisfies dK/dx = Js. -/
theorem sheet_current_with_tip_inflow_satisfies_charge_balance (x Ls Js Kt : ℝ) (hx : 0 < x) (hLs : 0 < Ls) (hJs : 0 < Js) (hKt : 0 < Kt) :
    deriv (fun x ↦ (-Kt) - Js * (Ls - x)) x = Js := by
  have hder : HasDerivAt (fun x ↦ (-Kt) - Js * (Ls - x)) _ x :=
    (((hasDerivAt_id' _).const_sub Ls).const_mul Js).const_sub (-Kt)
  rw [hder.deriv]
  ring

/-- With sheet resistance rhos/ts, the parabola for the wall's thickness-averaged potential takes the value Js·rhos·Ls²/(2·ts) at the top. -/
theorem wall_average_potential_at_top (Ls Js ts rhos : ℝ) (hLs : 0 < Ls) (hJs : 0 < Js) (hts : 0 < ts) (hrhos : 0 < rhos) :
    Js * (rhos / ts) * (Ls * Ls - Ls ^ 2 / 2) = Js * rhos * Ls ^ 2 / (2 * ts) := by
  ring

/-- The sum of the wall's thickness-averaged potential and the transverse profile g(y) = (rhos·Js/ts)·(y²/2 − ts²/6) has zero derivative with respect to x at the top x = Ls. -/
theorem wall_parabola_plus_transverse_profile_has_zero_vertical_slope_at_top (y Ls Js ts rhos : ℝ) (hy : 0 < y) (hLs : 0 < Ls) (hJs : 0 < Js) (hts : 0 < ts)
    (hrhos : 0 < rhos) :
    deriv (fun x ↦ Js * (rhos / ts) * (Ls * x - x ^ 2 / 2) + rhos * Js / ts * (y ^ 2 / 2 - ts ^ 2 / 6)) Ls = 0 := by
  have hder : HasDerivAt (fun x ↦ Js * (rhos / ts) * (Ls * x - x ^ 2 / 2) + rhos * Js / ts * (y ^ 2 / 2 - ts ^ 2 / 6)) _ Ls :=
    ((((hasDerivAt_id' _).const_mul Ls).fun_sub (((hasDerivAt_id' _).fun_pow 2).div_const 2)).const_mul (Js * (rhos / ts))).add_const (rhos * Js / ts * (y ^ 2 / 2 - ts ^ 2 / 6))
  rw [hder.deriv]
  ring

/-- At the mid-plane y = 0, the transverse profile g(y) = (rhos·Js/ts)·(y²/2 − ts²/6) equals −rhos·Js·ts/6. -/
theorem wall_transverse_profile_at_midplane (Js ts rhos : ℝ) (hJs : 0 < Js) (hts : 0 < ts) (hrhos : 0 < rhos) :
    rhos * Js / ts * (0 ^ 2 / 2 - ts ^ 2 / 6) = (-rhos) * Js * ts / 6 := by
  field_simp
  ring

end PotentialOfAGroundedStripAnd
